import Mathlib

/-!
# Elementary stress fields for an edge dislocation in an orthotropic medium

A straight edge dislocation lies in an infinite, linearly elastic, orthotropic medium under plane strain, its line and Burgers vector along two of the orthotropic axes. The stiffnesses in these axes are a11, a22, a12 and a66 (Voigt notation), and D = a11·a22 − a12². The coordinates normal to the line are x, along the Burgers vector, and y. The field is built from elementary stresses σ₁₁ = p²/z, σ₁₂ = −p/z, σ₂₂ = 1/z with z = x + p·y, each multiplied by a constant amplitude. Here p is a parameter of the solution, and q1 and q2 are two different values of it. For the dislocation these values are complex; the theorems take p, q1 and q2 as positive real numbers.
-/

open Real

namespace ElementaryStressFieldsForAnEdge

/-- For an elementary solution of unit amplitude, the shear strain from the displacements minus the shear strain σ₁₂/a66 from Hooke's law, multiplied by z, equals a quartic polynomial in p divided by p·D·a66. -/
theorem shear_strain_mismatch_eq_quartic_div (a11 a22 a12 a66 p D : ℝ) (ha11 : 0 < a11) (ha22 : 0 < a22) (ha12 : 0 < a12)
    (ha66 : 0 < a66) (hp : 0 < p) (hne : D ≠ 0) (hne1 : p * D ≠ 0) (hne2 : p * D * a66 ≠ 0)
    (eD : D = a11 * a22 - a12 ^ 2) :
    p * (a22 * p ^ 2 - a12) / D + (a11 - a12 * p ^ 2) / (p * D) + p / a66 = (a22 * a66 * p ^ 4 + (D - 2 * a12 * a66) * p ^ 2 + a11 * a66) / (p * D * a66) := by
  subst eD
  grind

/-- Two elementary solutions with parameters q1 and q2 and amplitudes −1/(q1 − q2) and 1/(q1 − q2) add up to the normal stress σ₁₁ = −((q1 + q2)·x + q1·q2·y) / ((x + q1·y)·(x + q2·y)). -/
theorem superposed_sigma11_over_common_denominator (x y q1 q2 : ℝ) (hx : 0 < x) (hy : 0 < y) (hq1 : 0 < q1) (hq2 : 0 < q2)
    (hne : q1 - q2 ≠ 0) :
    (-(q1 ^ 2 / (x + q1 * y) - q2 ^ 2 / (x + q2 * y))) / (q1 - q2) = (-((q1 + q2) * x + q1 * q2 * y)) / ((x + q1 * y) * (x + q2 * y)) := by
  field_simp
  ring

end ElementaryStressFieldsForAnEdge
